import Mathlib

/-!
# Thermal resistance of a cold-plate-cooled GPU: removing one edge, and the coolant temperature profile

A GPU package is modelled as a steady-state network of constant thermal conductances, heated at the junction. Rs is the junction-to-ambient resistance R. For one edge of conductance G, s0 = −∂R/∂ln G is its share, and bt = G·z, where z is the whole network's resistance between the edge's ends. Rs, s0 and bt refer to the unscaled network. Scaling G by lam gives, by the Sherman–Morrison formula, R(lam) = Rs − (lam − 1)·s0/(1 + (lam − 1)·bt), taken here as a premise.

The coolant flows along an isothermal wall, with uniformly distributed total wall-to-fluid conductance Hs and capacity rate Cs (mass flow times specific heat). At fractional distance y along the channel, its temperature rise above the inlet, divided by the wall's, is modelled as 1 − exp(−Hs·y/Cs).
-/

open Real

namespace ThermalResistanceOfAColdPlate

/-- For bt ≠ 1, the resistance R(lam) at lam = 0, where the edge is removed, equals Rs + s0/(1 − bt). -/
theorem resistance_at_zero_edge_conductance (s0 Rs bt : ℝ) (hs0 : 0 < s0) (hRs : 0 < Rs) (hbt : 0 < bt) (hne : 1 + (0 - 1) * bt ≠ 0)
    (hne1 : 1 - bt ≠ 0) :
    Rs - (0 - 1) * s0 / (1 + (0 - 1) * bt) = Rs + s0 / (1 - bt) := by
  ring

/-- For bt ≠ 1, the derivative of R(lam) with respect to the scale factor lam at lam = 0 is −s0/(1 − bt)². -/
theorem resistance_slope_at_zero_edge_conductance (s0 Rs bt : ℝ) (hs0 : 0 < s0) (hRs : 0 < Rs) (hbt : 0 < bt) (hne : 1 + (0 - 1) * bt ≠ 0)
    (hne1 : (1 - bt) ^ 2 ≠ 0) :
    deriv (fun lam ↦ Rs - (lam - 1) * s0 / (1 + (lam - 1) * bt)) 0 = (-s0) / (1 - bt) ^ 2 := by
  have hder : HasDerivAt (fun lam ↦ Rs - (lam - 1) * s0 / (1 + (lam - 1) * bt)) _ 0 :=
    ((((hasDerivAt_id' _).sub_const 1).mul_const s0).fun_div ((((hasDerivAt_id' _).sub_const 1).mul_const bt).const_add 1) (by positivity)).const_sub Rs
  rw [hder.deriv]
  ring

/-- For y > 0, Cs times the derivative with respect to y of the normalized coolant temperature 1 − exp(−Hs·y/Cs) equals Hs times the normalized wall-to-fluid temperature difference exp(−Hs·y/Cs). -/
theorem coolant_profile_satisfies_heat_balance (y Hs Cs : ℝ) (hy : 0 < y) (hHs : 0 < Hs) (hCs : 0 < Cs) :
    Cs * deriv (fun y ↦ 1 - exp ((-Hs) * y / Cs)) y = Hs * exp ((-Hs) * y / Cs) := by
  have hder : HasDerivAt (fun y ↦ 1 - exp ((-Hs) * y / Cs)) _ y :=
    (((hasDerivAt_id' _).const_mul (-Hs)).div_const Cs).exp.const_sub 1
  rw [hder.deriv]
  field_simp

end ThermalResistanceOfAColdPlate
